import Mathlib

/-!
# Bare dangling bonds at the Si–SiO₂ interface under atomic hydrogen

Atomic hydrogen passivates bare silicon dangling bonds at the Si–SiO₂ interface and strips hydrogen from passivated ones, with constant cross-sections a for passivation and b for stripping. The constant flux fl is the number of hydrogen atoms arriving at the interface per unit area and time. Two thermal reactions can act as well: passivated centres lose hydrogen at the rate kd, and bare centres are passivated by molecular hydrogen at the rate kp. The total number of centres is fixed, and g is the initial fraction that is bare.

Gam = (a + b)·fl + kd + kp is the sum of all four rates, fJ the steady bare fraction with the thermal reactions, and w = (a + b)·fl/Gam the share of the atomic reactions in Gam. After the exposure time t, the bare fraction is gth with the thermal reactions and fno without them.
-/

open Real

namespace BareDanglingBondsAtTheSi

/-- At zero fluence, the expression for the bare fraction under atomic hydrogen alone equals the initial bare fraction g. -/
theorem bare_fraction_at_zero_fluence (a b g : ℝ) (ha : 0 < a) (hb : 0 < b) (hg : 0 < g) :
    b / (a + b) + (g - b / (a + b)) * exp ((-(a + b)) * 0) = g := by
  norm_num

/-- At the bare fraction fJ, passivation by atomic and molecular hydrogen is as fast as the creation of bare centres by stripping and thermal loss. -/
theorem passivation_balances_hydrogen_loss_at_steady_fraction (a b fl kd kp Gam fJ : ℝ) (ha : 0 < a) (hb : 0 < b) (hfl : 0 < fl) (hkd : 0 < kd)
    (hkp : 0 < kp) (eGam : Gam = (a + b) * fl + kd + kp) (efJ : fJ = (b * fl + kd) / Gam) :
    (a * fl + kp) * fJ = (b * fl + kd) * (1 - fJ) := by
  subst efJ eGam
  field_simp
  ring

/-- The steady bare fraction fJ is a weighted average of the limit b/(a + b) for atomic hydrogen alone, with weight w, and the limit kd/(kd + kp) for the thermal reactions alone, with weight 1 − w. -/
theorem steady_fraction_eq_weighted_average_of_limits (a b fl kd kp Gam fJ w : ℝ) (ha : 0 < a) (hb : 0 < b) (hfl : 0 < fl) (hkd : 0 < kd)
    (hkp : 0 < kp) (eGam : Gam = (a + b) * fl + kd + kp) (efJ : fJ = (b * fl + kd) / Gam)
    (ew : w = (a + b) * fl / Gam) :
    fJ = w * b / (a + b) + (1 - w) * kd / (kd + kp) := by
  subst ew efJ eGam
  field_simp
  ring

/-- The derivative of the steady bare fraction with respect to the flux fl is (b·kp − a·kd)/Gam². -/
theorem deriv_steady_fraction_wrt_flux (a b fl kd kp Gam : ℝ) (ha : 0 < a) (hb : 0 < b) (hfl : 0 < fl) (hkd : 0 < kd)
    (hkp : 0 < kp) (eGam : Gam = (a + b) * fl + kd + kp) :
    deriv (fun fl ↦ (b * fl + kd) / ((a + b) * fl + kd + kp)) fl = (b * kp - a * kd) / Gam ^ 2 := by
  subst eGam
  have hder : HasDerivAt (fun fl ↦ (b * fl + kd) / ((a + b) * fl + kd + kp)) _ fl :=
    (((hasDerivAt_id' _).const_mul b).add_const kd).fun_div ((((hasDerivAt_id' _).const_mul (a + b)).add_const kd).add_const kp) (by positivity)
  rw [hder.deriv]
  ring

/-- The difference gth − fno between the bare fractions with and without the thermal reactions has the time derivative −Gam·(gth − fno) + kd·(1 − fno) − kp·fno. -/
theorem deriv_thermal_deviation_wrt_time (a b t g fl kd kp Gam fno fJ gth : ℝ) (ha : 0 < a) (hb : 0 < b) (ht : 0 < t) (hg : 0 < g)
    (hfl : 0 < fl) (hkd : 0 < kd) (hkp : 0 < kp) (eGam : Gam = (a + b) * fl + kd + kp)
    (efno : fno = b / (a + b) + (g - b / (a + b)) * exp ((-(a + b)) * (fl * t)))
    (efJ : fJ = (b * fl + kd) / Gam) (egth : gth = fJ + (g - fJ) * exp ((-Gam) * t)) :
    deriv (fun t ↦ (b * fl + kd) / ((a + b) * fl + kd + kp) + (g - (b * fl + kd) / ((a + b) * fl + kd + kp)) * exp ((-((a + b) * fl + kd + kp)) * t) - (b / (a + b) + (g - b / (a + b)) * exp ((-(a + b)) * (fl * t)))) t = (-Gam) * (gth - fno) + kd * (1 - fno) - kp * fno := by
  subst egth efJ efno eGam
  have hder : HasDerivAt (fun t ↦ (b * fl + kd) / ((a + b) * fl + kd + kp) + (g - (b * fl + kd) / ((a + b) * fl + kd + kp)) * exp ((-((a + b) * fl + kd + kp)) * t) - (b / (a + b) + (g - b / (a + b)) * exp ((-(a + b)) * (fl * t)))) _ t :=
    ((((hasDerivAt_id' _).const_mul (-((a + b) * fl + kd + kp))).exp.const_mul (g - (b * fl + kd) / ((a + b) * fl + kd + kp))).const_add ((b * fl + kd) / ((a + b) * fl + kd + kp))).fun_sub (((((hasDerivAt_id' _).const_mul fl).const_mul (-(a + b))).exp.const_mul (g - b / (a + b))).const_add (b / (a + b)))
  rw [hder.deriv]
  field_simp
  ring

end BareDanglingBondsAtTheSi
